import Mathlib

/-!
# Thermal feedback in fluorine etching of silicon: steps toward the criterion for two stable temperatures

Fluorine atoms, supplied at constant rate G, etch a silicon film from a frame at temperature T. The film consumes them with rate coefficient K = K₀·exp[(Eb/Rb)(1/Tb − 1/T)]; other losses have constant coefficient L. Here Eb is the activation energy, Rb the gas constant and Tb the frame temperature without reaction heat. The film's steady share of the fluorine is s = K/(K+L). Each mole it consumes gives the frame heat q, and the frame loses power H·(T−Tb).

The dimensionless variables, all taken positive, are the temperature rise th = Eb·(T−Tb)/(Rb·Tb²), the Arrhenius curvature ep = Rb·Tb/Eb, the loss ratio rr = L/K₀ and the heating strength Bx = q·G·Eb/(H·Rb·Tb²). Steady states satisfy th = Bx·s. Three steady states require Bx·ds/dth > 1 at one of them, that is, (Bx + ep²·Bx²)·s² − Bx·(1−2·ep)·s + 1 < 0.
-/

open Real

namespace ThermalFeedbackInFluorineEtchingOf

/-- At the frame temperature T = Tb·(1 + ep·th), with ep = Rb·Tb/Eb, the Arrhenius exponent (Eb/Rb)(1/Tb − 1/T) equals th/(1 + ep·th). -/
theorem arrhenius_exponent_in_dimensionless_form (th Eb Rb Tb : ℝ) (hth : 0 < th) (hEb : 0 < Eb) (hRb : 0 < Rb) (hTb : 0 < Tb) :
    Eb / Rb * (1 / Tb - 1 / (Tb * (1 + Rb * Tb / Eb * th))) = th / (1 + Rb * Tb / Eb * th) := by
  field_simp
  ring

/-- With the linearised exponent, the film's share of the fluorine, s = 1/(1 + rr·exp(−th)), has the derivative s(1 − s) with respect to th. -/
theorem film_share_derivative_linearised_exponent (th rr : ℝ) (hth : 0 < th) (hrr : 0 < rr) :
    deriv (fun th ↦ 1 / (1 + rr * exp (-th))) th = 1 / (1 + rr * exp (-th)) * (1 - 1 / (1 + rr * exp (-th))) := by
  have hder : HasDerivAt (fun th ↦ 1 / (1 + rr * exp (-th))) _ th :=
    (hasDerivAt_const _ 1).fun_div (((hasDerivAt_id' _).fun_neg.exp.const_mul rr).const_add 1) (by positivity)
  rw [hder.deriv]
  field_simp
  ring

/-- With the full Arrhenius exponent, the film's share of the fluorine, s = 1/(1 + rr·exp(−th/(1 + ep·th))), has the derivative s(1 − s)/(1 + ep·th)² with respect to th. -/
theorem film_share_derivative_full_exponent (th rr ep : ℝ) (hth : 0 < th) (hrr : 0 < rr) (hep : 0 < ep) :
    deriv (fun th ↦ 1 / (1 + rr * exp ((-th) / (1 + ep * th)))) th = 1 / (1 + rr * exp ((-th) / (1 + ep * th))) * (1 - 1 / (1 + rr * exp ((-th) / (1 + ep * th)))) / (1 + ep * th) ^ 2 := by
  have hder : HasDerivAt (fun th ↦ 1 / (1 + rr * exp ((-th) / (1 + ep * th)))) _ th :=
    (hasDerivAt_const _ 1).fun_div ((((hasDerivAt_id' _).fun_neg.fun_div (((hasDerivAt_id' _).const_mul ep).const_add 1) (by positivity)).exp.const_mul rr).const_add 1) (by positivity)
  rw [hder.deriv]
  field_simp
  ring

/-- The quadratic (Bx + ep²·Bx²)·s² − Bx·(1 − 2·ep)·s + 1 in the condition for three steady states has the discriminant Bx·(Bx·(1 − 4·ep) − 4). -/
theorem discriminant_of_three_state_quadratic (ep Bx : ℝ) (hep : 0 < ep) (hBx : 0 < Bx) :
    (Bx * (1 - 2 * ep)) ^ 2 - 4 * (Bx + ep ^ 2 * Bx ^ 2) = Bx * (Bx * (1 - 4 * ep) - 4) := by
  ring

end ThermalFeedbackInFluorineEtchingOf
